import Mathlib

/-!
# Negative correlation energy and the spin fraction of valence-alternation centres in a glass

A defect centre in a glass holds n = 0, 1 or 2 electrons (D⁺, D⁰, D⁻) in one orbital coupled to an atomic displacement q. Without atomic kinetic energy, its energy is n·ep + uc·n(n − 1)/2 − lam·n·q + kap·q²/2, with orbital energy ep, electron repulsion uc, coupling lam and spring constant kap, all assumed positive. En1 and En2 are the one- and two-electron energies at the relaxed displacements q = lam/kap and q = 2·lam/kap. The correlation energy is U = En2 − 2·En1.

For negative U, u = |U| > 0, and b = 1/(kT) > 0, with Boltzmann's constant k and temperature T. For non-interacting centres in thermal equilibrium with equal D⁺ and D⁻ densities, the fraction of neutral, spin-carrying centres is taken as given: f₀ = 1/(1 + exp(b·u/2)).
-/

open Real

namespace NegativeCorrelationEnergyAndTheSpin

/-- The derivative of the two-electron energy with respect to the displacement q vanishes at q = 2·lam/kap. -/
theorem two_electron_energy_stationary_at_relaxed_displacement (lam kap ep uc : ℝ) (hlam : 0 < lam) (hkap : 0 < kap) (hep : 0 < ep) (huc : 0 < uc) :
    deriv (fun q ↦ 2 * ep + uc - 2 * lam * q + kap * q ^ 2 / 2) (2 * lam / kap) = 0 := by
  have hder : HasDerivAt (fun q ↦ 2 * ep + uc - 2 * lam * q + kap * q ^ 2 / 2) _ (2 * lam / kap) :=
    (((hasDerivAt_id' _).const_mul (2 * lam)).const_sub (2 * ep + uc)).fun_add ((((hasDerivAt_id' _).fun_pow 2).const_mul kap).div_const 2)
  rw [hder.deriv]
  grind

/-- At q = lam/kap, the one-electron energy equals the orbital energy ep minus the relaxation energy lam²/(2·kap). -/
theorem relaxed_one_electron_energy (lam kap ep En1 : ℝ) (hlam : 0 < lam) (hkap : 0 < kap) (hep : 0 < ep)
    (eEn1 : En1 = ep - lam * (lam / kap) + kap * (lam / kap) ^ 2 / 2) :
    En1 = ep - lam ^ 2 / (2 * kap) := by
  subst eEn1
  field_simp
  ring

/-- The correlation energy En2 − 2·En1 equals the repulsion uc minus twice the one-electron relaxation energy lam²/(2·kap). -/
theorem correlation_energy_eq_repulsion_sub_twice_relaxation (lam kap ep uc En1 En2 : ℝ) (hlam : 0 < lam) (hkap : 0 < kap) (hep : 0 < ep)
    (huc : 0 < uc) (eEn1 : En1 = ep - lam * (lam / kap) + kap * (lam / kap) ^ 2 / 2)
    (eEn2 : En2 = 2 * ep + uc - 2 * lam * (2 * lam / kap) + kap * (2 * lam / kap) ^ 2 / 2) :
    En2 - 2 * En1 = uc - 2 * lam ^ 2 / (2 * kap) := by
  subst eEn2 eEn1
  field_simp
  ring

/-- At fixed u, the derivative of ln f₀ with respect to b = 1/(kT) is −(u/2)(1 − f₀), where f₀ = 1/(1 + exp(b·u/2)) is the fraction of centres that carry a spin. -/
theorem slope_of_log_spin_fraction_in_inverse_temperature (u b : ℝ) (hu : 0 < u) (hb : 0 < b) :
    deriv (fun b ↦ log (1 / (1 + exp (b * u / 2)))) b = (-(u / 2)) * (1 - 1 / (1 + exp (b * u / 2))) := by
  have hder : HasDerivAt (fun b ↦ log (1 / (1 + exp (b * u / 2)))) _ b :=
    ((hasDerivAt_const _ 1).fun_div ((((hasDerivAt_id' _).mul_const u).div_const 2).exp.const_add 1) (by positivity)).log (by positivity)
  rw [hder.deriv]
  field_simp
  ring

end NegativeCorrelationEnergyAndTheSpin
